import Mathlib

/-!
# Form and symmetry of the second virial coefficient of the free anyon gas

Identical spinless particles of mass m move in a plane with no potential between them. An exchange multiplies the wave function by exp(iπα), so α = 0 gives bosons and α = 1 fermions. The second virial coefficient B₂ is defined by P = nkT(1 + B₂n + …), with pressure P, number per area n, temperature T and Boltzmann constant k. Let λ² = 2πħ²/(mkT).

If the pair wave function stays bounded where the particles meet, then B₂/λ² = −1/4 + α − α²/2 for 0 ≤ α ≤ 2. This formula is taken as given, and the theorems are algebraic identities for the polynomial. Both al and aa stand for the statistics parameter α. Bf is the value of the polynomial at al, which is B₂/λ² in that range.
-/

open Real

namespace FormAndSymmetryOfTheSecond

/-- For α > 0, the polynomial −1/4 + α − α²/2 equals 1/4 − (1 − α)²/2, where 1 − α measures the distance from the Fermi point α = 1. -/
theorem virial_polynomial_in_distance_from_fermi_point (al Bf : ℝ) (hal : 0 < al) (eBf : Bf = (-1) / 4 + al - al ^ 2 / 2) :
    Bf = 1 / 4 - (1 - al) ^ 2 / 2 := by
  subst eBf
  ring

/-- For α > 0, the polynomial −1/4 + α − α²/2 takes the same value at 2 − α as at α, so it is unchanged by reflection about the Fermi point α = 1. -/
theorem virial_polynomial_symmetric_about_fermi_point (aa : ℝ) (haa : 0 < aa) :
    (-1) / 4 + (2 - aa) - (2 - aa) ^ 2 / 2 = (-1) / 4 + aa - aa ^ 2 / 2 := by
  ring

end FormAndSymmetryOfTheSecond
